import Mathlib

/-!
# First-order correction to ⟨S²⟩ for the antiferromagnetic four-site Hubbard ring

The half-filled four-site Hubbard ring (hopping t, repulsion U) is treated by antiferromagnetic unrestricted Hartree–Fock theory with first-order Møller–Plesset corrections. The staggered mean field has strength Δ. Each spin's orbitals 1–4 have energies −W, −Δ, Δ, W, where W = √(4t²+Δ²); orbitals 1 and 2 are occupied. With x = Δ/W between 0 and 1, each spin's site densities are 1/2±m, where m = (1+x)/4.

Wx is W/t, Dx is Δ/t, uf is U/t, and usq is the closed form of (U/t)². AmpA is the amplitude for exciting both spins 1→4, AmpB for exciting one spin 1→3 and the other 2→4; each is minus the interaction integral divided by the excitation energy. dl is the first-order coefficient of ⟨S²⟩: −2 times the sum of opposite-spin amplitudes weighted by α–β orbital overlap products. The integrals, overlaps and expressions for Wx and uf are premises.
-/

open Real

namespace FirstOrderCorrectionToSFor

/-- With W/t = 2/√(1−x²) and U/t = 8x/[(1+x)√(1−x²)], the mean field Um = U(1+x)/4 equals Δ = xW. -/
theorem mean_field_is_self_consistent (x Wx Dx uf : ℝ) (hx : 0 < x) (hne : √(1 - x ^ 2) ≠ 0)
    (hne1 : (1 + x) * √(1 - x ^ 2) ≠ 0) (eWx : Wx = 2 / √(1 - x ^ 2)) (eDx : Dx = x * Wx)
    (euf : uf = 8 * x / ((1 + x) * √(1 - x ^ 2))) :
    uf * (1 + x) / 4 = Dx := by
  subst euf eDx eWx
  field_simp
  ring

/-- The square of the self-consistent ratio U/t = 8x/[(1+x)√(1−x²)] is 64x²/[(1+x)³(1−x)]. -/
theorem squared_coupling_ratio_is_rational_in_x (x uf usq : ℝ) (hx : 0 < x) (hne : (1 + x) * √(1 - x ^ 2) ≠ 0)
    (hne1 : (1 + x) ^ 3 * (1 - x) ≠ 0) (euf : uf = 8 * x / ((1 + x) * √(1 - x ^ 2)))
    (eusq : usq = 64 * x ^ 2 / ((1 + x) ^ 3 * (1 - x))) :
    uf ^ 2 = usq := by
  subst eusq euf
  grind

/-- At the self-consistent U/t, the amplitude for exciting both spins 1→4, given as U(1−x²)/4 divided by the excitation energy 4W, equals x(1−x)/4. -/
theorem amplitude_both_spins_one_to_four_closed_form (x Wx uf AmpA : ℝ) (hx : 0 < x) (hne : √(1 - x ^ 2) ≠ 0)
    (hne1 : (1 + x) * √(1 - x ^ 2) ≠ 0) (hne2 : 4 * Wx ≠ 0) (eWx : Wx = 2 / √(1 - x ^ 2))
    (euf : uf = 8 * x / ((1 + x) * √(1 - x ^ 2)))
    (eAmpA : AmpA = uf * (1 - x ^ 2) / 4 / (4 * Wx)) :
    AmpA = x * (1 - x) / 4 := by
  subst eAmpA euf eWx
  field_simp
  ring

/-- At the self-consistent U/t, the amplitude for exciting one spin 1→3 and the other 2→4, given as U(1−x)/4 divided by the excitation energy 2(W+Δ), equals x(1−x)/[2(1+x)²]. -/
theorem mixed_excitation_amplitude_closed_form (x Wx Dx uf AmpB : ℝ) (hx : 0 < x) (hne : √(1 - x ^ 2) ≠ 0)
    (hne1 : (1 + x) * √(1 - x ^ 2) ≠ 0) (hne2 : 2 * (Wx + Dx) ≠ 0)
    (eWx : Wx = 2 / √(1 - x ^ 2)) (eDx : Dx = x * Wx)
    (euf : uf = 8 * x / ((1 + x) * √(1 - x ^ 2)))
    (eAmpB : AmpB = uf * (1 - x) / 4 / (2 * (Wx + Dx))) :
    AmpB = x * (1 - x) / (2 * (1 + x) ^ 2) := by
  subst eAmpB euf eDx eWx
  field_simp
  ring

/-- At the self-consistent U/t, weighting AmpA by the overlap product x² and each of the two mixed amplitudes AmpB by x gives −2(x²·AmpA + 2x·AmpB) = −x²(1−x)[x/2 + 2/(1+x)²], the closed form of the first-order coefficient of ⟨S²⟩. -/
theorem first_order_spin_correction_closed_form (x Wx uf AmpA Dx AmpB dl : ℝ) (hx : 0 < x) (hne : √(1 - x ^ 2) ≠ 0)
    (hne1 : (1 + x) * √(1 - x ^ 2) ≠ 0) (hne2 : 4 * Wx ≠ 0) (hne3 : 2 * (Wx + Dx) ≠ 0)
    (eWx : Wx = 2 / √(1 - x ^ 2)) (euf : uf = 8 * x / ((1 + x) * √(1 - x ^ 2)))
    (eAmpA : AmpA = uf * (1 - x ^ 2) / 4 / (4 * Wx)) (eDx : Dx = x * Wx)
    (eAmpB : AmpB = uf * (1 - x) / 4 / (2 * (Wx + Dx)))
    (edl : dl = (-x ^ 2) * (1 - x) * (x / 2 + 2 / (1 + x) ^ 2)) :
    (-2) * (AmpA * x ^ 2 + 2 * AmpB * x) = dl := by
  subst edl eAmpB eDx eAmpA euf eWx
  field_simp
  ring

end FirstOrderCorrectionToSFor
